import Mathlib

/-!
# Operation and storage counts for the string-factorised CI sigma vector

In complete-active-space configuration interaction with n orbitals and N electrons of each spin, a determinant is a pair of alpha and beta occupation strings. There are M = C(n,N) strings per spin, C denoting binomial coefficients. Each string has a table of L = N(n−N+1) one-electron replacements, of which m = N(n−N) move an electron. At most two replacements reach K = 1 + m + C(N,2)·C(n−N,2) strings, the binomial product being at most m²/4. In computing the sigma vector (Hamiltonian times coefficient vector), the mixed alpha–beta term takes M²L² multiply-add updates, and building the same-spin Hamiltonian rows for both spins takes 2ML(L+1).

The variables are positive reals. In the first theorem, x is m. In the second, x is M and y is L. In the third, x is n and y is N.
-/

open Real

namespace OperationAndStorageCountsForThe

/-- With x replacements per string that move an electron, the expression 1 + x + x²/4, which is the upper estimate for the number of strings reached by at most two replacements, equals (x + 2)²/4. -/
theorem same_spin_coupling_bound_eq_square (x : ℝ) (hx : 0 < x) :
    1 + x + x ^ 2 / 4 = (x + 2) ^ 2 / 4 := by
  ring

/-- With x strings per spin and y table entries per string, the ratio of the 2xy(y + 1) updates that build the same-spin rows to the x²y² updates of the mixed term equals 2(y + 1)/(xy). -/
theorem row_building_to_mixed_term_work_ratio (x y : ℝ) (hx : 0 < x) (hy : 0 < y) :
    2 * x * y * (y + 1) / (x ^ 2 * y ^ 2) = 2 * (y + 1) / (x * y) := by
  field_simp

/-- With x active orbitals and y electrons of each spin, (x + 1)²/4 minus the number y(x − y + 1) of table entries per string equals the square ((x + 1)/2 − y)². -/
theorem table_length_gap_eq_square (x y : ℝ) (hx : 0 < x) (hy : 0 < y) :
    (x + 1) ^ 2 / 4 - y * (x - y + 1) = ((x + 1) / 2 - y) ^ 2 := by
  ring

end OperationAndStorageCountsForThe
